import Mathlib

/-!
# Roothaan coupling coefficients for atomic pⁿ terms

An open p shell holds nn electrons coupled to total orbital angular momentum LL and total spin SS (in units of ħ). Its orbitals share one radial function, and the Hamiltonian is nonrelativistic and spin-free. In terms of the Slater integrals F⁰ and F², f0 = F⁰ and f2 = F²/25.

The following are taken as given. Each electron pair has repulsion f0 + f2(−5 − 3 l₁·l₂ − 12 s₁·s₂). Summed over pairs, l₁·l₂ gives [LL(LL+1) − 2nn]/2 and s₁·s₂ gives [SS(SS+1) − 3nn/4]/2. Roothaan's functional writes the repulsion within the shell as (nn/6)²(2·aa·ΣJ − bb·ΣK), with fractional occupation nn/6 and coupling coefficients aa and bb. The Coulomb and exchange integrals, summed over all nine orbital pairs, are ΣJ = 9·f0 and ΣK = 3·f0 + 30·f2.

The symbol cc is the coefficient of f2 in the term's repulsion energy.
-/

open Real

namespace RoothaanCouplingCoefficientsForAtomicP

/-- For positive nn, LL, SS, f0 and f2, the expression for the repulsion summed over all electron pairs collects to nn(nn−1)/2·f0 + cc·f2, where cc = 5nn(4−nn)/2 − 3LL(LL+1)/2 − 6SS(SS+1). -/
theorem pair_repulsion_sum_collected_in_slater_integrals (nn LL SS f0 f2 cc : ℝ) (hnn : 0 < nn) (hLL : 0 < LL) (hSS : 0 < SS) (hf0 : 0 < f0)
    (hf2 : 0 < f2)
    (ecc : cc = 5 * nn * (4 - nn) / 2 - 3 * LL * (LL + 1) / 2 - 6 * SS * (SS + 1)) :
    nn * (nn - 1) / 2 * (f0 - 5 * f2) - 3 * f2 * (LL * (LL + 1) - 2 * nn) / 2 - 6 * f2 * (SS * (SS + 1) - 3 * nn / 4) = nn * (nn - 1) / 2 * f0 + cc * f2 := by
  subst ecc
  ring

/-- For positive nn, LL, SS, f0 and f2, and cc = 5nn(4−nn)/2 − 3LL(LL+1)/2 − 6SS(SS+1), the choice bb = −6cc/(5nn²) and aa = (nn−1)/nn + bb/6 makes Roothaan's expression for the repulsion within the shell equal to the term's repulsion energy nn(nn−1)/2·f0 + cc·f2. -/
theorem roothaan_coefficients_reproduce_term_repulsion (nn LL SS f0 f2 cc bb aa : ℝ) (hnn : 0 < nn) (hLL : 0 < LL) (hSS : 0 < SS) (hf0 : 0 < f0)
    (hf2 : 0 < f2)
    (ecc : cc = 5 * nn * (4 - nn) / 2 - 3 * LL * (LL + 1) / 2 - 6 * SS * (SS + 1))
    (ebb : bb = (-6) * cc / (5 * nn ^ 2)) (eaa : aa = (nn - 1) / nn + bb / 6) :
    (nn / 6) ^ 2 * (2 * aa * 9 * f0 - bb * (3 * f0 + 30 * f2)) = nn * (nn - 1) / 2 * f0 + cc * f2 := by
  subst eaa ebb ecc
  field_simp
  ring

end RoothaanCouplingCoefficientsForAtomicP
